import Mathlib

/-!
# Clearing dissolved iron from a denuded zone above a precipitated silicon bulk

Dissolved iron diffuses in silicon with constant diffusivity Ds; x is the depth below a reflecting surface. A precipitate-free zone of width ws lies above a bulk with n spherical precipitates of radius rs per unit volume. Each holds the iron at equilibrium at its surface and acts independently in a steady diffusion field; rho is the distance from its centre. The excess c over equilibrium, initially uniform at c₀, is lost in the bulk at the rate Ds·c/Ls², with sink length Ls = 1/√(4π·n·rs). For an infinitely thick bulk, S(x) = ∫₀^∞ c/c₀ dt obeys Ds·S″ = −1 in the zone and Ds·S″ − Ds·S/Ls² = −1 in the bulk. For a bulk of thickness bs ending at a reflecting plane, a mode with decay rate Ds·q² has the bulk profile cosh(ks·(ws + bs − x)), where ks = √(1/Ls² − q²).
-/

open Real

namespace ClearingDissolvedIronFromADenuded

/-- For the profile 1 − rs/rho around one precipitate (unit excess far away), the inward diffusive flow through a sphere of radius rho, 4π·rho²·Ds times the radial derivative of the profile, equals 4π·Ds·rs for every positive rho. -/
theorem inward_flow_to_precipitate_independent_of_distance (Ds rs rho : ℝ) (hDs : 0 < Ds) (hrs : 0 < rs) (hrho : 0 < rho) :
    4 * π * rho ^ 2 * Ds * deriv (fun rho ↦ 1 - rs / rho) rho = 4 * π * Ds * rs := by
  have hder : HasDerivAt (fun rho ↦ 1 - rs / rho) _ rho :=
    ((hasDerivAt_const _ rs).fun_div (hasDerivAt_id' _) (by positivity)).const_sub 1
  rw [hder.deriv]
  field_simp
  ring

/-- The bulk expression Ls²/Ds + (ws·Ls/Ds)·exp(−(x − ws)/Ls) and the zone expression (ws²/2 + ws·Ls + Ls²)/Ds − x²/(2·Ds) for the time-integrated relative excess S take the same value at the zone edge x = ws. -/
theorem time_integrated_excess_profiles_match_at_zone_edge (ws Ls Ds : ℝ) (hws : 0 < ws) (hLs : 0 < Ls) (hDs : 0 < Ds) :
    Ls ^ 2 / Ds + ws * Ls / Ds * exp ((-(ws - ws)) / Ls) = (ws ^ 2 / 2 + ws * Ls + Ls ^ 2) / Ds - ws ^ 2 / (2 * Ds) := by
  simp
  ring

/-- At the zone edge x = ws, the bulk profile cosh(ks·(ws + bs − x)) has the logarithmic derivative −ks·tanh(ks·bs) with respect to the depth x. -/
theorem finite_bulk_mode_log_derivative_at_zone_edge (ws ks bs : ℝ) (hws : 0 < ws) (hks : 0 < ks) (hbs : 0 < bs) :
    deriv (fun x ↦ cosh (ks * (ws + bs - x))) ws / cosh (ks * (ws + bs - ws)) = (-ks) * tanh (ks * bs) := by
  have hder : HasDerivAt (fun x ↦ cosh (ks * (ws + bs - x))) _ ws :=
    (((hasDerivAt_id' _).const_sub (ws + bs)).const_mul ks).cosh
  rw [hder.deriv]
  simp only [Real.sinh_eq, Real.cosh_eq, Real.tanh_eq_sinh_div_cosh]
  field_simp
  ring

end ClearingDissolvedIronFromADenuded
